# The interaction-picture propagator of a finite-dimensional quantum system obeys $W' = -iV_I W$

In units with $\hbar = 1$, let $U_0$ and $U$ be time-dependent complex square matrices with $U_0' = -iH_0U_0$ and $U' = -i(H_0+V)U$, where $H_0$ is Hermitian and $U_0$ unitary. Then $W = U_0^\dagger U$ satisfies $W' = -iV_I W$ with $V_I = U_0^\dagger V U_0$, and $V_I$ is Hermitian whenever $V$ is.

```lean
import Mathlib

open Matrix
open Complex (I)

namespace InteractionPicture

noncomputable section

variable {n : Type*} [Fintype n]

/-- The time-dependent matrix `A` has derivative `A'` at time `t`, entry by entry. -/
def HasMatDerivAt (A : ℝ → Matrix n n ℂ) (A' : Matrix n n ℂ) (t : ℝ) : Prop :=
  ∀ i j, HasDerivAt (fun s => A s i j) (A' i j) t

/-- The operator `A` carried to the interaction picture by the free propagator `U₀`:
`U₀† A U₀`. -/
def interactionOp (U₀ A : Matrix n n ℂ) : Matrix n n ℂ := U₀ᴴ * A * U₀

/-- The product rule for time-dependent matrices, with the order of factors kept. -/
theorem HasMatDerivAt.mul {A B : ℝ → Matrix n n ℂ} {A' B' : Matrix n n ℂ} {t : ℝ}
    (hA : HasMatDerivAt A A' t) (hB : HasMatDerivAt B B' t) :
    HasMatDerivAt (fun s => A s * B s) (A' * B t + A t * B') t := by
  intro i j
  have h : HasDerivAt (fun s => ∑ k, A s i k * B s k j)
      (∑ k, (A' i k * B t k j + A t i k * B' k j)) t :=
    HasDerivAt.fun_sum fun k _ => (hA i k).fun_mul (hB k j)
  simpa only [Matrix.mul_apply, Matrix.add_apply, Finset.sum_add_distrib] using h

/-- If `U₀' = -i H₀ U₀` with `H₀` Hermitian, then the adjoint obeys `(U₀†)' = i U₀† H₀`. -/
theorem adjoint_equation {U₀ H₀ : ℝ → Matrix n n ℂ} {t : ℝ} (hH : (H₀ t).IsHermitian)
    (h₀ : HasMatDerivAt U₀ ((-I) • (H₀ t * U₀ t)) t) :
    HasMatDerivAt (fun s => (U₀ s)ᴴ) (I • ((U₀ t)ᴴ * H₀ t)) t := by
  have e : ((-I) • (H₀ t * U₀ t))ᴴ = I • ((U₀ t)ᴴ * H₀ t) := by
    rw [Matrix.conjTranspose_smul, Matrix.conjTranspose_mul, hH.eq]
    simp
  rw [← e]
  intro i j
  exact (h₀ j i).star

/-- A solution of `U₀' = -i H₀ U₀` with `H₀` Hermitian at all times, unitary at one instant,
is unitary at every instant. -/
theorem unitary_of_initial [DecidableEq n] {U₀ H₀ : ℝ → Matrix n n ℂ}
    (hH : ∀ t, (H₀ t).IsHermitian)
    (h₀ : ∀ t, HasMatDerivAt U₀ ((-I) • (H₀ t * U₀ t)) t) {t₀ : ℝ}
    (hu : U₀ t₀ ∈ Matrix.unitaryGroup n ℂ) (t : ℝ) :
    U₀ t ∈ Matrix.unitaryGroup n ℂ := by
  -- the derivative of `U₀† U₀` vanishes
  have hd : ∀ s, HasMatDerivAt (fun r => (U₀ r)ᴴ * U₀ r) 0 s := by
    intro s
    have h := (adjoint_equation (hH s) (h₀ s)).mul (h₀ s)
    convert h using 1
    simp only [Matrix.smul_mul, Matrix.mul_smul, Matrix.mul_assoc]
    module
  have hc : (U₀ t)ᴴ * U₀ t = (U₀ t₀)ᴴ * U₀ t₀ := by
    ext i j
    exact is_const_of_deriv_eq_zero (fun s => (hd s i j).differentiableAt)
      (fun s => (hd s i j).deriv) t t₀
  exact Matrix.mem_unitaryGroup_iff'.mpr (hc.trans (Matrix.mem_unitaryGroup_iff'.mp hu))

/-- If `U₀` is unitary with `U₀' = -i H₀ U₀`, `H₀` Hermitian, and `U' = -i (H₀ + V) U`, then
`W = U₀† U` obeys `W' = -i V_I W` with `V_I = U₀† V U₀`, and `V_I` is Hermitian if `V` is. -/
theorem interaction_picture [DecidableEq n] {U₀ U H₀ V : ℝ → Matrix n n ℂ} {t : ℝ}
    (hu : U₀ t ∈ Matrix.unitaryGroup n ℂ) (hH : (H₀ t).IsHermitian)
    (h₀ : HasMatDerivAt U₀ ((-I) • (H₀ t * U₀ t)) t)
    (hU : HasMatDerivAt U ((-I) • ((H₀ t + V t) * U t)) t) :
    HasMatDerivAt (fun s => (U₀ s)ᴴ * U s)
        ((-I) • (interactionOp (U₀ t) (V t) * ((U₀ t)ᴴ * U t))) t ∧
      ((V t).IsHermitian → (interactionOp (U₀ t) (V t)).IsHermitian) := by
  have huu : U₀ t * (U₀ t)ᴴ = 1 := Matrix.mem_unitaryGroup_iff.mp hu
  constructor
  · -- insert `U₀ U₀† = 1` between `V` and `U`
    have e : interactionOp (U₀ t) (V t) * ((U₀ t)ᴴ * U t) = (U₀ t)ᴴ * V t * U t := by
      calc _ = (U₀ t)ᴴ * V t * (U₀ t * (U₀ t)ᴴ) * U t := by
            simp only [interactionOp, Matrix.mul_assoc]
        _ = _ := by rw [huu, Matrix.mul_one]
    rw [e]
    have h := (adjoint_equation hH h₀).mul hU
    convert h using 1
    -- the two terms with `H₀` cancel
    simp only [Matrix.smul_mul, Matrix.mul_smul, Matrix.add_mul, Matrix.mul_add,
      Matrix.mul_assoc]
    module
  · intro hV
    unfold Matrix.IsHermitian interactionOp
    rw [Matrix.conjTranspose_mul, Matrix.conjTranspose_mul,
      Matrix.conjTranspose_conjTranspose, hV.eq, Matrix.mul_assoc]

/-- Conversely, if `U₀` is unitary with `U₀' = -i H₀ U₀`, and `W' = -i V_I W` with `V_I = U₀† V U₀`,
then `U₀ W` solves the Schrödinger equation with Hamiltonian `H₀ + V`. -/
theorem schrodinger_of_interaction [DecidableEq n] {U₀ W H₀ V : ℝ → Matrix n n ℂ} {t : ℝ}
    (hu : U₀ t ∈ Matrix.unitaryGroup n ℂ)
    (h₀ : HasMatDerivAt U₀ ((-I) • (H₀ t * U₀ t)) t)
    (hW : HasMatDerivAt W ((-I) • (interactionOp (U₀ t) (V t) * W t)) t) :
    HasMatDerivAt (fun s => U₀ s * W s) ((-I) • ((H₀ t + V t) * (U₀ t * W t))) t := by
  have huu : U₀ t * (U₀ t)ᴴ = 1 := Matrix.mem_unitaryGroup_iff.mp hu
  have e : U₀ t * (interactionOp (U₀ t) (V t) * W t) = V t * (U₀ t * W t) := by
    calc _ = (U₀ t * (U₀ t)ᴴ) * (V t * (U₀ t * W t)) := by
          simp only [interactionOp, Matrix.mul_assoc]
      _ = _ := by rw [huu, Matrix.one_mul]
  have h := h₀.mul hW
  convert h using 1
  rw [Matrix.mul_smul, e]
  simp only [Matrix.smul_mul, Matrix.add_mul, Matrix.mul_assoc]
  module

/-- If `U₀' = -i H₀ U₀` with `H₀` Hermitian, an observable `A` in the interaction picture
changes at the rate `i [H₀, A] + A'`, itself carried to the interaction picture. -/
theorem observable_equation {U₀ H₀ A : ℝ → Matrix n n ℂ} {A' : Matrix n n ℂ} {t : ℝ}
    (hH : (H₀ t).IsHermitian) (h₀ : HasMatDerivAt U₀ ((-I) • (H₀ t * U₀ t)) t)
    (hA : HasMatDerivAt A A' t) :
    HasMatDerivAt (fun s => interactionOp (U₀ s) (A s))
      (interactionOp (U₀ t) (I • (H₀ t * A t - A t * H₀ t) + A')) t := by
  have h := ((adjoint_equation hH h₀).mul hA).mul h₀
  change HasMatDerivAt (fun s => (U₀ s)ᴴ * A s * U₀ s) _ t
  convert h using 1
  simp only [interactionOp, Matrix.smul_mul, Matrix.mul_smul, Matrix.add_mul, Matrix.mul_add,
    Matrix.sub_mul, Matrix.mul_sub, Matrix.mul_assoc]
  module

/-- The free Hamiltonian of a two-level system with level energies `0` and `ω`. -/
def freeH (ω : ℝ) : Matrix (Fin 2) (Fin 2) ℂ := !![0, 0; 0, (ω : ℂ)]

/-- The diagonal matrix with entries `1` and `exp(-i ω t)`. -/
def freeU (ω t : ℝ) : Matrix (Fin 2) (Fin 2) ℂ := !![1, 0; 0, Complex.exp (-I * (ω * t))]

/-- The coupling `g σₓ` of the two levels. -/
def coupling (g : ℝ) : Matrix (Fin 2) (Fin 2) ℂ := !![0, (g : ℂ); (g : ℂ), 0]

/-- The Rabi rotation `cos(g t) - i sin(g t) σₓ`. -/
def rabi (g t : ℝ) : Matrix (Fin 2) (Fin 2) ℂ :=
  !![(Real.cos (g * t) : ℂ), -I * (Real.sin (g * t) : ℂ);
     -I * (Real.sin (g * t) : ℂ), (Real.cos (g * t) : ℂ)]

/-- A two-level system meets the hypotheses of `interaction_picture`: `H₀ = freeH ω`,
`V = g σₓ - H₀`, with propagators `freeU ω` and `rabi g`. -/
theorem interaction_picture_witness (g ω t : ℝ) :
    freeU ω t ∈ Matrix.unitaryGroup (Fin 2) ℂ ∧ (freeH ω).IsHermitian ∧
      (coupling g - freeH ω).IsHermitian ∧
      HasMatDerivAt (freeU ω) ((-I) • (freeH ω * freeU ω t)) t ∧
      HasMatDerivAt (rabi g)
        ((-I) • ((freeH ω + (coupling g - freeH ω)) * rabi g t)) t := by
  have hH : (freeH ω).IsHermitian := by
    ext i j
    fin_cases i <;> fin_cases j <;> simp [freeH]
  have h₀ : ∀ t, HasMatDerivAt (freeU ω) ((-I) • (freeH ω * freeU ω t)) t := by
    intro t
    have h1 : HasDerivAt (fun s : ℝ => (s : ℂ)) ((1 : ℝ) : ℂ) t :=
      (hasDerivAt_id t).ofReal_comp
    have h : HasDerivAt (fun s : ℝ => Complex.exp (-I * ((ω : ℂ) * s)))
        (Complex.exp (-I * (ω * t)) * (-I * ((ω : ℂ) * ((1 : ℝ) : ℂ)))) t :=
      ((h1.const_mul (ω : ℂ)).const_mul (-I)).cexp
    have hp := h.congr_deriv (g' := -I * (ω * Complex.exp (-I * (ω * t))))
      (by push_cast; ring)
    intro i j
    fin_cases i <;> fin_cases j
    · exact (hasDerivAt_const t (1 : ℂ)).congr_deriv (by simp [freeH, freeU])
    · exact (hasDerivAt_const t (0 : ℂ)).congr_deriv (by simp [freeH, freeU])
    · exact (hasDerivAt_const t (0 : ℂ)).congr_deriv (by simp [freeH, freeU])
    · exact hp.congr_deriv (by simp [freeH, freeU])
  have hi : freeU ω 0 = 1 := by
    ext i j
    fin_cases i <;> fin_cases j <;> simp [freeU]
  refine ⟨unitary_of_initial (U₀ := freeU ω) (H₀ := fun _ => freeH ω) (fun _ => hH) h₀
    (t₀ := 0) (by rw [hi]; exact one_mem _) t, hH, ?_, h₀ t, ?_⟩
  · ext i j
    fin_cases i <;> fin_cases j <;> simp [coupling, freeH]
  · have hc : HasDerivAt (fun s : ℝ => ((Real.cos (g * s) : ℝ) : ℂ))
        ((-Real.sin (g * t) * (g * 1) : ℝ) : ℂ) t :=
      (((hasDerivAt_id t).const_mul g).cos).ofReal_comp
    have hs : HasDerivAt (fun s : ℝ => ((Real.sin (g * s) : ℝ) : ℂ))
        ((Real.cos (g * t) * (g * 1) : ℝ) : ℂ) t :=
      (((hasDerivAt_id t).const_mul g).sin).ofReal_comp
    have e (c s : ℂ) : (-I) • (!![0, (g : ℂ); (g : ℂ), 0] * !![c, -I * s; -I * s, c]) =
        !![-(g * s), -(I * (g * c)); -(I * (g * c)), -(g * s)] := by
      ext i j
      fin_cases i <;> fin_cases j <;> simp <;>
        ring_nf <;> simp [Complex.I_sq]
    rw [add_sub_cancel, coupling, rabi, e]
    intro i j
    fin_cases i <;> fin_cases j
    · exact hc.congr_deriv (by push_cast; simp [mul_comm])
    · exact (hs.const_mul (-I)).congr_deriv (by push_cast; simp [mul_comm])
    · exact (hs.const_mul (-I)).congr_deriv (by push_cast; simp [mul_comm])
    · exact hc.congr_deriv (by push_cast; simp [mul_comm])

end

end InteractionPicture
```

```lean
#print axioms InteractionPicture.unitary_of_initial
#print axioms InteractionPicture.interaction_picture
#print axioms InteractionPicture.schrodinger_of_interaction
#print axioms InteractionPicture.observable_equation
```

```
'InteractionPicture.unitary_of_initial' depends on axioms: [propext, Classical.choice, Quot.sound]
'InteractionPicture.interaction_picture' depends on axioms: [propext, Classical.choice, Quot.sound]
'InteractionPicture.schrodinger_of_interaction' depends on axioms: [propext, Classical.choice, Quot.sound]
'InteractionPicture.observable_equation' depends on axioms: [propext, Classical.choice, Quot.sound]
```

## Propagators as matrices that depend on time

The index type `n` is finite, so operators are finite complex matrices, and units are chosen with $\hbar = 1$. A time-dependent operator is a function `ℝ → Matrix n n ℂ`. The statement `HasMatDerivAt A A' t` says that every entry $A_{ij}$ is differentiable at time $t$ with derivative $A'_{ij}$. The symbol `ᴴ` is the conjugate transpose, written $\dagger$ here, and `interactionOp U₀ A` is $U_0^\dagger A U_0$.

The theorem `interaction_picture` concerns a single time $t$. It assumes that $U_0(t)$ is unitary, that $H_0(t)$ is Hermitian, and that the two evolution equations hold at $t$. Both $H_0$ and $V$ may depend on time, and neither has to be continuous. The first half of the conclusion is the equation for $W$, which holds even if $V$ is not Hermitian. The second half is the implication from $V(t)$ Hermitian to $V_I(t)$ Hermitian.

The propagators are given, not constructed: the theorem takes differentiable solutions $U_0$ and $U$ as input. Infinite-dimensional spaces and unbounded Hamiltonians, with their questions of domain, are not covered.

## What the change of picture does

Suppose that $U_0(0) = U(0) = 1$ and that a state evolves as $\psi(t) = U(t)\psi(0)$. Its interaction-picture form is
$$\psi_I(t) = U_0(t)^\dagger\psi(t) = W(t)\psi(0),$$
so $W$ is the propagator that remains once the free motion has been undone. Observables are carried along as $A_I = U_0^\dagger A U_0$, and since $U_0$ is unitary, expectation values are the same in both pictures.

For a system with finitely many levels, the equation for $W$ is a usual starting point of time-dependent perturbation theory. Its right-hand side contains $V$ but no separate $H_0$ term, so a weak $V$ makes $W$ change slowly even when the free phases turn fast.

## The free terms cancel

Matrix products are differentiated entry by entry. From $(AB)_{ij} = \sum_k A_{ik}B_{kj}$ and the ordinary product rule,
$$(AB)'_{ij} = \sum_k \left(A'_{ik}B_{kj} + A_{ik}B'_{kj}\right),$$
that is, $(AB)' = A'B + AB'$ with the order of factors kept. This is `HasMatDerivAt.mul`.

Next comes the adjoint of the free equation. Time is real, so complex conjugation commutes with the time derivative, and
$$(U_0^\dagger)' = (-iH_0U_0)^\dagger = iU_0^\dagger H_0^\dagger = iU_0^\dagger H_0.$$
The last step uses that $H_0$ is Hermitian. In `adjoint_equation`, the matrix identity is `e`, and the derivative of each entry comes from the conjugate of the transposed entry, `(h₀ j i).star`.

The product rule now gives
$$W' = iU_0^\dagger H_0U - iU_0^\dagger(H_0+V)U = -iU_0^\dagger VU.$$
Unitarity allows $U_0U_0^\dagger = 1$ to be inserted between $V$ and $U$:
$$W' = -iU_0^\dagger V(U_0U_0^\dagger)U = -i(U_0^\dagger VU_0)(U_0^\dagger U) = -iV_IW.$$
The Lean proof takes these two steps in the opposite order. The `calc` block first reduces $V_IW$ to $U_0^\dagger VU$. Then `convert` compares the derivative from the product rule with the required one, `simp only` multiplies out, and `module` cancels the two $H_0$ terms.

For the second half, taking adjoints reverses the factors:
$$V_I^\dagger = U_0^\dagger V^\dagger U_0 = U_0^\dagger VU_0 = V_I.$$
This needs no unitarity.

The order of factors in $(U_0^\dagger)' = iU_0^\dagger H_0$ is easily got wrong. Writing $iH_0U_0^\dagger$ does no harm when $H_0$ is constant and $U_0 = e^{-iH_0t}$, because the two then commute. For a time-dependent $H_0$ they need not commute, and the wrong order leaves a spurious term $i(H_0U_0^\dagger - U_0^\dagger H_0)U$ in $W'$.

## Unitarity at one instant is enough

The unitarity of $U_0$ can be traced back to its initial value. If $H_0$ is Hermitian and the free equation holds at all times, then
$$(U_0^\dagger U_0)' = iU_0^\dagger H_0U_0 - iU_0^\dagger H_0U_0 = 0.$$
Every entry of $U_0^\dagger U_0$ is therefore constant. If $U_0$ is unitary at some time $t_0$, the constant matrix is $1$, and $U_0$ is unitary at every time. This is `unitary_of_initial`, where `is_const_of_deriv_eq_zero` takes the step from zero derivative to constant entry.

The argument yields $U_0^\dagger U_0 = 1$, whereas the equation for $W$ uses $U_0U_0^\dagger = 1$. For finite square matrices each implies the other.

## Back to the Schrödinger equation, and on to observables

The theorem `schrodinger_of_interaction` goes in the other direction. If $W$ is any matrix function with $W' = -iV_IW$ at time $t$, then
$$(U_0W)' = -iH_0U_0W - iU_0U_0^\dagger VU_0W = -i(H_0+V)U_0W.$$
So a solution found in the interaction picture, multiplied by $U_0$, solves the full equation. Here $U_0(t)$ is assumed unitary, but $H_0$ is not required to be Hermitian, since no adjoint is differentiated.

An observable $A$ with explicit time derivative $A'$ obeys, by the product rule applied twice,
$$A_I' = iU_0^\dagger H_0AU_0 + U_0^\dagger A'U_0 - iU_0^\dagger AH_0U_0 = U_0^\dagger\left(i[H_0,A] + A'\right)U_0,$$
where $[H_0,A] = H_0A - AH_0$. This is `observable_equation`. Apart from its explicit time dependence, the observable is driven by the free Hamiltonian alone; the perturbation $V$ drives the state, through the equation for $W$.

## Two coupled levels

The last theorem, `interaction_picture_witness`, shows that a concrete system satisfies all the hypotheses, for all real $g$, $\omega$ and $t$. The free Hamiltonian is $H_0 = \mathrm{diag}(0,\omega)$, where $\omega$ is the energy difference between the two levels, and its propagator is $U_0 = \mathrm{diag}(1, e^{-i\omega t})$. The perturbation is $V = g\sigma_x - H_0$, where $\sigma_x$ is the Pauli matrix that swaps the levels and $g$ is the strength of their coupling. This $V$ removes the splitting and adds the coupling, so the full Hamiltonian is $H_0 + V = g\sigma_x$, that of two degenerate coupled levels.

The full propagator is the Rabi rotation $U = \cos(gt) - i\sin(gt)\,\sigma_x$. Since $\sigma_x^2 = 1$,
$$U' = -g\sin(gt) - ig\cos(gt)\,\sigma_x = -ig\sigma_x\left(\cos(gt) - i\sin(gt)\,\sigma_x\right) = -ig\sigma_xU.$$
In Lean, both evolution equations are verified on the four matrix entries. The unitarity of $U_0$ comes from `unitary_of_initial`, starting at time $0$, where $U_0 = 1$.

Multiplying out $U_0^\dagger VU_0$, a matrix the file does not write down, gives
$$V_I = \begin{pmatrix} 0 & g\,e^{-i\omega t} \\ g\,e^{i\omega t} & -\omega \end{pmatrix}.$$
The coupling has picked up the free phases, so for nonzero $g$ and $\omega$ this $V_I$ depends on time although $V$ does not.
